import Mathlib

/-!
# Heat balance of a melt front in explosive crystallisation

A planar melt layer runs steadily at speed vs through an amorphous film preheated to T0s, turning it into crystal without heat loss. All phases have density rs; both solids have heat capacity css per unit mass. The coordinate x moves with the front and points in its direction of travel; the melt starts at x = 0.

Hs is the heat released per unit mass from amorphous solid to crystal at fixed temperature, Ls that from melt to crystal at Tfs = T0s + Hs/css, the temperature of the crystal left behind. The melt has heat capacity cls, conductivity kls and temperature Tm. Tcr is a formal solution of the energy balance with the crystal's conductivity kcs, and As is the amplitude of its exponential term; the actual crystal has no such term. xs is vs times the melt thickness divided by the thermal diffusivity, for phases with equal thermal properties.
-/

open Real

namespace HeatBalanceOfAMeltFront

/-- The function Tcr, equal to Tfs plus an exponential term, satisfies the steady energy balance written with the crystal's constants: kcs·dTcr/dx + rs·vs·css·Tcr = rs·vs·(css·T0s + Hs). -/
theorem formal_solution_satisfies_crystal_energy_balance (x As rs vs css kcs Hs T0s Tfs Tcr : ℝ) (hx : 0 < x) (hAs : 0 < As) (hrs : 0 < rs)
    (hvs : 0 < vs) (hcss : 0 < css) (hkcs : 0 < kcs) (hHs : 0 < Hs) (hT0s : 0 < T0s)
    (eTfs : Tfs = T0s + Hs / css) (eTcr : Tcr = Tfs + As * exp ((-rs) * vs * css * x / kcs)) :
    kcs * deriv (fun x ↦ T0s + Hs / css + As * exp ((-rs) * vs * css * x / kcs)) x + rs * vs * css * Tcr = rs * vs * (css * T0s + Hs) := by
  subst eTcr eTfs
  have hder : HasDerivAt (fun x ↦ T0s + Hs / css + As * exp ((-rs) * vs * css * x / kcs)) _ x :=
    ((((hasDerivAt_id' _).const_mul ((-rs) * vs * css)).div_const kcs).exp.const_mul As).const_add (T0s + Hs / css)
  rw [hder.deriv]
  field_simp
  ring

/-- The exponential temperature profile Tm satisfies the steady heat balance of the melt, kls·dTm/dx = −rs·vs·(Ls + cls·(Tm − Tfs)). -/
theorem melt_profile_satisfies_heat_balance (x rs vs css cls kls Hs Ls T0s Tfs Tm : ℝ) (hx : 0 < x) (hrs : 0 < rs) (hvs : 0 < vs)
    (hcss : 0 < css) (hcls : 0 < cls) (hkls : 0 < kls) (hHs : 0 < Hs) (hLs : 0 < Ls)
    (hT0s : 0 < T0s) (eTfs : Tfs = T0s + Hs / css)
    (eTm : Tm = Tfs - Ls / cls * (1 - exp ((-rs) * vs * cls * x / kls))) :
    kls * deriv (fun x ↦ T0s + Hs / css - Ls / cls * (1 - exp ((-rs) * vs * cls * x / kls))) x = (-rs) * vs * (Ls + cls * (Tm - Tfs)) := by
  subst eTm eTfs
  have hder : HasDerivAt (fun x ↦ T0s + Hs / css - Ls / cls * (1 - exp ((-rs) * vs * cls * x / kls))) _ x :=
    (((((hasDerivAt_id' _).const_mul ((-rs) * vs * cls)).div_const kls).exp.const_sub 1).const_mul (Ls / cls)).const_sub (T0s + Hs / css)
  rw [hder.deriv]
  field_simp
  ring

/-- With heat capacity css in all phases, adding to T0s the contributions of the heat Ls released at the crystallising plane and the heat Ls − Hs absorbed at the melting plane gives a melting-plane temperature of Tfs − (Ls/css)·(1 − exp(−xs)). -/
theorem melting_plane_temperature_from_source_and_sink (xs css Hs Ls T0s Tfs : ℝ) (hxs : 0 < xs) (hcss : 0 < css) (hHs : 0 < Hs) (hLs : 0 < Ls)
    (hT0s : 0 < T0s) (eTfs : Tfs = T0s + Hs / css) :
    T0s + Ls / css * exp (-xs) - (Ls - Hs) / css = Tfs - Ls / css * (1 - exp (-xs)) := by
  subst eTfs
  ring

end HeatBalanceOfAMeltFront
